import Mathlib

/-!
# Biases in the area and resistivity of an Al line inferred from the temperature slope of its resistance

A uniform Al line of length Ls and metal area As has resistance R = ρ·Ls/As. By Matthiessen's rule, ρ is the bulk phonon resistivity ρb plus a temperature-independent part. The area and resistivity are then inferred as Ls·(dρb/dT)/(dR/dT) and R·(dρb/dT)/(dR/dT), called apparent values when a premise fails. Thermal expansion, a conducting liner and a departure from Matthiessen's rule are considered separately.

For expansion and liner, x and v denote T − T₀, and the metal resistivity is linear in temperature, with value r0 at the reference temperature T₀ and slope ss = dρb/dT. With expansion, aa is the linear expansion coefficient, and Ls and As refer to T₀. Rl is the liner's temperature-independent parallel resistance. In the Matthiessen theorem, rbs is ρb, kap·rbs is an extra resistivity, and r0 instead denotes the temperature-independent part. All parameters and v are positive.
-/

open Real

namespace BiasesInTheAreaAndResistivity

/-- For a line expanding isotropically, with length Ls·(1 + aa·x) and area As·(1 + aa·x)², the temperature coefficient of resistance (1/R)·dR/dT at T₀ equals that of the resistivity, ss/r0, minus the expansion coefficient aa. -/
theorem temperature_coefficient_of_resistance_with_expansion (Ls As r0 ss aa : ℝ) (hLs : 0 < Ls) (hAs : 0 < As) (hr0 : 0 < r0) (hss : 0 < ss)
    (haa : 0 < aa) (hne : As * (1 + aa * 0) ^ 2 ≠ 0) :
    deriv (fun x ↦ (r0 + ss * x) * Ls * (1 + aa * x) / (As * (1 + aa * x) ^ 2)) 0 / (r0 * Ls / As) = ss / r0 - aa := by
  have hder : HasDerivAt (fun x ↦ (r0 + ss * x) * Ls * (1 + aa * x) / (As * (1 + aa * x) ^ 2)) _ 0 :=
    (((((hasDerivAt_id' _).const_mul ss).const_add r0).mul_const Ls).fun_mul (((hasDerivAt_id' _).const_mul aa).const_add 1)).fun_div (((((hasDerivAt_id' _).const_mul aa).const_add 1).fun_pow 2).const_mul As) (by positivity)
  rw [hder.deriv]
  field_simp
  ring

/-- Let R be the resistance of metal and liner in parallel, and f = R/Rl the fraction of the current in the liner. For dR/dT ≠ 0 and f ≠ 1, the apparent area Ls·ss/(dR/dT) equals As/(1 − f)². -/
theorem apparent_area_with_parallel_liner (v Ls As r0 ss Rl : ℝ) (hv : 0 < v) (hLs : 0 < Ls) (hAs : 0 < As) (hr0 : 0 < r0)
    (hss : 0 < ss) (hRl : 0 < Rl)
    (hne : deriv (fun v ↦ 1 / (As / (Ls * (r0 + ss * v)) + 1 / Rl)) v ≠ 0)
    (hne1 : (1 - 1 / (As / (Ls * (r0 + ss * v)) + 1 / Rl) / Rl) ^ 2 ≠ 0) :
    Ls * ss / deriv (fun v ↦ 1 / (As / (Ls * (r0 + ss * v)) + 1 / Rl)) v = As / (1 - 1 / (As / (Ls * (r0 + ss * v)) + 1 / Rl) / Rl) ^ 2 := by
  have hder : HasDerivAt (fun v ↦ 1 / (As / (Ls * (r0 + ss * v)) + 1 / Rl)) _ v :=
    (hasDerivAt_const _ 1).fun_div (((hasDerivAt_const _ As).fun_div ((((hasDerivAt_id' _).const_mul ss).const_add r0).const_mul Ls) (by positivity)).add_const (1 / Rl)) (by positivity)
  rw [hder.deriv]
  field_simp
  ring

/-- Let R be the resistance of metal and liner in parallel, and f = R/Rl. For dR/dT ≠ 0 and f ≠ 1, the apparent resistivity R·ss/(dR/dT) equals the metal resistivity r0 + ss·v divided by 1 − f. -/
theorem apparent_resistivity_with_parallel_liner (v Ls As r0 ss Rl : ℝ) (hv : 0 < v) (hLs : 0 < Ls) (hAs : 0 < As) (hr0 : 0 < r0)
    (hss : 0 < ss) (hRl : 0 < Rl)
    (hne : deriv (fun v ↦ 1 / (As / (Ls * (r0 + ss * v)) + 1 / Rl)) v ≠ 0)
    (hne1 : 1 - 1 / (As / (Ls * (r0 + ss * v)) + 1 / Rl) / Rl ≠ 0) :
    1 / (As / (Ls * (r0 + ss * v)) + 1 / Rl) * ss / deriv (fun v ↦ 1 / (As / (Ls * (r0 + ss * v)) + 1 / Rl)) v = (r0 + ss * v) / (1 - 1 / (As / (Ls * (r0 + ss * v)) + 1 / Rl) / Rl) := by
  have hder : HasDerivAt (fun v ↦ 1 / (As / (Ls * (r0 + ss * v)) + 1 / Rl)) _ v :=
    (hasDerivAt_const _ 1).fun_div (((hasDerivAt_const _ As).fun_div ((((hasDerivAt_id' _).const_mul ss).const_add r0).const_mul Ls) (by positivity)).add_const (1 / Rl)) (by positivity)
  rw [hder.deriv]
  field_simp
  ring

/-- A line of area As and resistivity (1 + kap)·rbs + r0 has the same resistance as a line of equal length that obeys Matthiessen's rule with bulk resistivity rbs, area As/(1 + kap) and temperature-independent resistivity r0/(1 + kap). -/
theorem matthiessen_departure_rescales_area_and_residual_resistivity (Ls As r0 rbs kap : ℝ) (hLs : 0 < Ls) (hAs : 0 < As) (hr0 : 0 < r0) (hrbs : 0 < rbs)
    (hkap : 0 < kap) :
    Ls / As * ((1 + kap) * rbs + r0) = Ls / (As / (1 + kap)) * (rbs + r0 / (1 + kap)) := by
  field_simp

end BiasesInTheAreaAndResistivity
